import Mathlib

/-!
# The sign of convection in an exponentially fitted electron energy flux

On a mesh edge along a transistor channel, the electron energy flux density is modelled as S = (5/2)kGT − κ dT/dx, with electron temperature T and Boltzmann constant k. S, the particle flux density G > 0 (toward the drain) and the thermal conductivity κ > 0 are constant on the edge.

In the theorems, d is the edge length, x the distance from the source-side node, and u1, u2 the source-side and drain-side node temperatures. Further, a = 5kG/(2κ), y stands for a·d, flux is S/κ, and prof is the temperature profile at x. With the Bernoulli function B(y) = y/(eʸ − 1), so that B(−y) = y/(1 − e⁻ʸ), the fitted formula reads S = (κ/d)[B(−y)u1 − B(y)u2]. Converting electric current to particle flux with the wrong sign of the electron charge replaces y by −y.
-/

open Real

namespace TheSignOfConvectionInAn

/-- For y > 0, the Bernoulli function satisfies B(−y) − B(y) = y. -/
theorem bernoulli_neg_sub_bernoulli_eq_argument (y : ℝ) (hy : 0 < y) (hne : 1 - exp (-y) ≠ 0) (hne1 : exp y - 1 ≠ 0) :
    y / (1 - exp (-y)) - y / (exp y - 1) = y := by
  simp only [Real.exp_add, Real.exp_sub, Real.exp_neg]
  field_simp

/-- With flux = [B(−a·d)u1 − B(a·d)u2]/d, the temperature profile T(x) = u1·exp(a·x) + (flux/a)(1 − exp(a·x)) satisfies a·T − dT/dx = flux at every x > 0. This is the energy flux equation divided by κ. -/
theorem exponential_profile_carries_fitted_flux (x a d u1 u2 flux prof : ℝ) (hx : 0 < x) (ha : 0 < a) (hd : 0 < d) (hu1 : 0 < u1)
    (hu2 : 0 < u2) (hne : 1 - exp ((-a) * d) ≠ 0) (hne1 : exp (a * d) - 1 ≠ 0)
    (eflux : flux = (a * d / (1 - exp ((-a) * d)) * u1 - a * d / (exp (a * d) - 1) * u2) / d)
    (eprof : prof = u1 * exp (a * x) + flux / a * (1 - exp (a * x))) :
    a * prof - deriv (fun x ↦ u1 * exp (a * x) + (a * d / (1 - exp ((-a) * d)) * u1 - a * d / (exp (a * d) - 1) * u2) / d / a * (1 - exp (a * x))) x = flux := by
  subst eprof eflux
  have hder : HasDerivAt (fun x ↦ u1 * exp (a * x) + (a * d / (1 - exp ((-a) * d)) * u1 - a * d / (exp (a * d) - 1) * u2) / d / a * (1 - exp (a * x))) _ x :=
    (((hasDerivAt_id' _).const_mul a).exp.const_mul u1).fun_add ((((hasDerivAt_id' _).const_mul a).exp.const_sub 1).const_mul ((a * d / (1 - exp ((-a) * d)) * u1 - a * d / (exp (a * d) - 1) * u2) / d / a))
  rw [hder.deriv]
  field_simp
  ring

/-- For y > 0 and the same positive node temperatures, the fitted energy flux with y replaced by −y minus the correct one equals −y(u1 + u2), in units of κ/d. -/
theorem fitted_flux_error_from_reversed_convection_sign (u1 u2 y : ℝ) (hu1 : 0 < u1) (hu2 : 0 < u2) (hy : 0 < y) (hne : exp y - 1 ≠ 0)
    (hne1 : 1 - exp (-y) ≠ 0) :
    y / (exp y - 1) * u1 - y / (1 - exp (-y)) * u2 - (y / (1 - exp (-y)) * u1 - y / (exp y - 1) * u2) = (-y) * (u1 + u2) := by
  simp only [Real.exp_add, Real.exp_sub, Real.exp_neg]
  field_simp
  ring

end TheSignOfConvectionInAn
